import Mathlib

/-!
# Density response on two sites and the structure factor of a van der Waals fluid

Two models are treated. In the first, two sites hold at most one particle each: bt = 1/(k_BT), p1 and p2 are the external potential energies (taken positive), act is the activity, and qq the pair interaction's Boltzmann factor. The weights w1, w2, w12 belong to only site 1, only site 2, or both being occupied. Zg is the grand partition function; n1, n2 are mean occupations.

The second is a uniform mean-field van der Waals fluid with number density n, Th = k_BT, excluded volume b, attraction constant a and thermal wavelength 1. Its attractive potential has range lam and Fourier transform −2a/(1+k²·lam²) at wavenumber k. Expressions are assumed for the excluded-volume free energy density fex, total free energy density ftot, pressure pv, Fourier-transformed direct correlation function ck and inverse structure factor Sinv = 1/S(k).
-/

open Real

namespace DensityResponseOnTwoSitesAnd

/-- In the two-site model, the derivative of ln Zg with respect to the potential p1 is −bt times the mean occupation n1. -/
theorem log_partition_function_deriv_gives_occupation (bt p1 p2 act qq w1 w2 w12 Zg n1 : ℝ) (hbt : 0 < bt) (hp1 : 0 < p1) (hp2 : 0 < p2)
    (hact : 0 < act) (hqq : 0 < qq) (ew1 : w1 = act * exp ((-bt) * p1))
    (ew2 : w2 = act * exp ((-bt) * p2)) (ew12 : w12 = qq * w1 * w2)
    (eZg : Zg = 1 + w1 + w2 + w12) (en1 : n1 = (w1 + w12) / Zg) :
    deriv (fun p1 ↦ log (1 + act * exp ((-bt) * p1) + act * exp ((-bt) * p2) + qq * (act * exp ((-bt) * p1)) * (act * exp ((-bt) * p2)))) p1 = (-bt) * n1 := by
  subst en1 eZg ew12 ew2 ew1
  have hder : HasDerivAt (fun p1 ↦ log (1 + act * exp ((-bt) * p1) + act * exp ((-bt) * p2) + qq * (act * exp ((-bt) * p1)) * (act * exp ((-bt) * p2)))) _ p1 :=
    ((((((hasDerivAt_id' _).const_mul (-bt)).exp.const_mul act).const_add 1).add_const (act * exp ((-bt) * p2))).fun_add (((((hasDerivAt_id' _).const_mul (-bt)).exp.const_mul act).const_mul qq).mul_const (act * exp ((-bt) * p2)))).log (by positivity)
  rw [hder.deriv]
  ring

/-- The derivative of the mean occupation of site 1 with respect to the potential p2 at the other site is −bt times the covariance of the two occupations, w12/Zg − n1·n2. -/
theorem cross_response_proportional_to_covariance (bt p1 p2 act qq w1 w2 w12 Zg n1 n2 : ℝ) (hbt : 0 < bt) (hp1 : 0 < p1) (hp2 : 0 < p2)
    (hact : 0 < act) (hqq : 0 < qq) (ew1 : w1 = act * exp ((-bt) * p1))
    (ew2 : w2 = act * exp ((-bt) * p2)) (ew12 : w12 = qq * w1 * w2)
    (eZg : Zg = 1 + w1 + w2 + w12) (en1 : n1 = (w1 + w12) / Zg) (en2 : n2 = (w2 + w12) / Zg) :
    deriv (fun p2 ↦ (act * exp ((-bt) * p1) + qq * (act * exp ((-bt) * p1)) * (act * exp ((-bt) * p2))) / (1 + act * exp ((-bt) * p1) + act * exp ((-bt) * p2) + qq * (act * exp ((-bt) * p1)) * (act * exp ((-bt) * p2)))) p2 = (-bt) * (w12 / Zg - n1 * n2) := by
  subst en2 en1 eZg ew12 ew2 ew1
  have hder : HasDerivAt (fun p2 ↦ (act * exp ((-bt) * p1) + qq * (act * exp ((-bt) * p1)) * (act * exp ((-bt) * p2))) / (1 + act * exp ((-bt) * p1) + act * exp ((-bt) * p2) + qq * (act * exp ((-bt) * p1)) * (act * exp ((-bt) * p2)))) _ p2 :=
    (((((hasDerivAt_id' _).const_mul (-bt)).exp.const_mul act).const_mul (qq * (act * exp ((-bt) * p1)))).const_add (act * exp ((-bt) * p1))).fun_div (((((hasDerivAt_id' _).const_mul (-bt)).exp.const_mul act).const_add (1 + act * exp ((-bt) * p1))).fun_add ((((hasDerivAt_id' _).const_mul (-bt)).exp.const_mul act).const_mul (qq * (act * exp ((-bt) * p1))))) (by positivity)
  rw [hder.deriv]
  field_simp
  ring

/-- The derivative of the mean occupation of site 1 with respect to its own potential p1 is −bt times the variance of that occupation, n1 − n1². -/
theorem self_response_proportional_to_variance (bt p1 p2 act qq w1 w2 w12 Zg n1 : ℝ) (hbt : 0 < bt) (hp1 : 0 < p1) (hp2 : 0 < p2)
    (hact : 0 < act) (hqq : 0 < qq) (ew1 : w1 = act * exp ((-bt) * p1))
    (ew2 : w2 = act * exp ((-bt) * p2)) (ew12 : w12 = qq * w1 * w2)
    (eZg : Zg = 1 + w1 + w2 + w12) (en1 : n1 = (w1 + w12) / Zg) :
    deriv (fun p1 ↦ (act * exp ((-bt) * p1) + qq * (act * exp ((-bt) * p1)) * (act * exp ((-bt) * p2))) / (1 + act * exp ((-bt) * p1) + act * exp ((-bt) * p2) + qq * (act * exp ((-bt) * p1)) * (act * exp ((-bt) * p2)))) p1 = (-bt) * (n1 - n1 ^ 2) := by
  subst en1 eZg ew12 ew2 ew1
  have hder : HasDerivAt (fun p1 ↦ (act * exp ((-bt) * p1) + qq * (act * exp ((-bt) * p1)) * (act * exp ((-bt) * p2))) / (1 + act * exp ((-bt) * p1) + act * exp ((-bt) * p2) + qq * (act * exp ((-bt) * p1)) * (act * exp ((-bt) * p2)))) _ p1 :=
    ((((hasDerivAt_id' _).const_mul (-bt)).exp.const_mul act).fun_add (((((hasDerivAt_id' _).const_mul (-bt)).exp.const_mul act).const_mul qq).mul_const (act * exp ((-bt) * p2)))).fun_div ((((((hasDerivAt_id' _).const_mul (-bt)).exp.const_mul act).const_add 1).add_const (act * exp ((-bt) * p2))).fun_add (((((hasDerivAt_id' _).const_mul (-bt)).exp.const_mul act).const_mul qq).mul_const (act * exp ((-bt) * p2)))) (by positivity)
  rw [hder.deriv]
  field_simp
  ring

/-- With the derivative taken at fixed temperature, n·∂ftot/∂n − ftot equals the van der Waals pressure n·Th/(1 − b·n) − a·n². -/
theorem van_der_waals_pressure_from_free_energy (a Th n b fex ftot pv : ℝ) (ha : 0 < a) (hTh : 0 < Th) (hn : 0 < n) (hb : 0 < b)
    (hne : 1 - b * n ≠ 0) (efex : fex = (-Th) * n * log (1 - b * n))
    (eftot : ftot = Th * n * (log n - 1) + fex - a * n ^ 2)
    (epv : pv = n * Th / (1 - b * n) - a * n ^ 2) :
    n * deriv (fun n ↦ Th * n * (log n - 1) + (-Th) * n * log (1 - b * n) - a * n ^ 2) n - ftot = pv := by
  subst epv eftot efex
  have hder : HasDerivAt (fun n ↦ Th * n * (log n - 1) + (-Th) * n * log (1 - b * n) - a * n ^ 2) _ n :=
    ((((hasDerivAt_id' _).const_mul Th).fun_mul (((hasDerivAt_id' _).log (by positivity)).sub_const 1)).fun_add (((hasDerivAt_id' _).const_mul (-Th)).fun_mul ((((hasDerivAt_id' _).const_mul b).const_sub 1).log hne))).fun_sub (((hasDerivAt_id' _).fun_pow 2).const_mul a)
  rw [hder.deriv]
  grind

/-- At the critical values Th = 8a/(27b) and n = 1/(3b), the density derivative of the repulsive pressure term n·Th/(1 − b·n) equals 2a/(3b). -/
theorem repulsive_pressure_slope_at_critical_point (a b : ℝ) (ha : 0 < a) (hb : 0 < b) (hne : 1 - b * (1 / (3 * b)) ≠ 0) :
    deriv (fun n ↦ n * (8 * a / (27 * b)) / (1 - b * n)) (1 / (3 * b)) = 2 * a / (3 * b) := by
  have hder : HasDerivAt (fun n ↦ n * (8 * a / (27 * b)) / (1 - b * n)) _ (1 / (3 * b)) :=
    ((hasDerivAt_id' _).mul_const (8 * a / (27 * b))).fun_div (((hasDerivAt_id' _).const_mul b).const_sub 1) (by positivity)
  rw [hder.deriv]
  field_simp
  ring

/-- For the direct correlation function ck of the van der Waals fluid, the Ornstein–Zernike combination 1 − n·ck equals the inverse structure factor 1/(1 − b·n)² − 2a·n/(Th·(1 + k²·lam²)). -/
theorem inverse_structure_factor_from_direct_correlation (k lam a Th n b Sinv ck : ℝ) (hk : 0 < k) (hlam : 0 < lam) (ha : 0 < a) (hTh : 0 < Th)
    (hn : 0 < n) (hb : 0 < b) (hne : (1 - b * n) ^ 2 ≠ 0)
    (eSinv : Sinv = 1 / (1 - b * n) ^ 2 - 2 * a * n / (Th * (1 + k ^ 2 * lam ^ 2)))
    (eck : ck = (-b) * (2 - b * n) / (1 - b * n) ^ 2 + 2 * a / (Th * (1 + k ^ 2 * lam ^ 2))) :
    1 - n * ck = Sinv := by
  subst eck eSinv
  grind

/-- The inverse structure factor of the van der Waals fluid at k = 0 equals the isothermal derivative of the pressure with respect to n, divided by Th. -/
theorem inverse_structure_factor_at_zero_from_pressure_slope (lam a Th n b : ℝ) (hlam : 0 < lam) (ha : 0 < a) (hTh : 0 < Th) (hn : 0 < n) (hb : 0 < b)
    (hne : (1 - b * n) ^ 2 ≠ 0) (hne1 : Th * (1 + 0 ^ 2 * lam ^ 2) ≠ 0)
    (hne2 : 1 - b * n ≠ 0) :
    1 / (1 - b * n) ^ 2 - 2 * a * n / (Th * (1 + 0 ^ 2 * lam ^ 2)) = deriv (fun n ↦ n * Th / (1 - b * n) - a * n ^ 2) n / Th := by
  have hder : HasDerivAt (fun n ↦ n * Th / (1 - b * n) - a * n ^ 2) _ n :=
    (((hasDerivAt_id' _).mul_const Th).fun_div (((hasDerivAt_id' _).const_mul b).const_sub 1) hne2).fun_sub (((hasDerivAt_id' _).fun_pow 2).const_mul a)
  rw [hder.deriv]
  field_simp
  ring

/-- The inverse structure factor of the van der Waals fluid at k = 0 equals (n/Th)·∂μ/∂n at fixed temperature, where μ = Th·[ln(n/(1 − b·n)) + b·n/(1 − b·n)] − 2a·n is the chemical potential. -/
theorem inverse_structure_factor_at_zero_from_chemical_potential_slope (lam a Th n b : ℝ) (hlam : 0 < lam) (ha : 0 < a) (hTh : 0 < Th) (hn : 0 < n) (hb : 0 < b)
    (hne : (1 - b * n) ^ 2 ≠ 0) (hne1 : Th * (1 + 0 ^ 2 * lam ^ 2) ≠ 0)
    (hne2 : 1 - b * n ≠ 0) :
    1 / (1 - b * n) ^ 2 - 2 * a * n / (Th * (1 + 0 ^ 2 * lam ^ 2)) = n * deriv (fun n ↦ Th * (log (n / (1 - b * n)) + b * n / (1 - b * n)) - 2 * a * n) n / Th := by
  have hder : HasDerivAt (fun n ↦ Th * (log (n / (1 - b * n)) + b * n / (1 - b * n)) - 2 * a * n) _ n :=
    (((((hasDerivAt_id' _).fun_div (((hasDerivAt_id' _).const_mul b).const_sub 1) hne2).log (by positivity)).fun_add (((hasDerivAt_id' _).const_mul b).fun_div (((hasDerivAt_id' _).const_mul b).const_sub 1) hne2)).const_mul Th).fun_sub ((hasDerivAt_id' _).const_mul (2 * a))
  rw [hder.deriv]
  field_simp
  ring

end DensityResponseOnTwoSitesAnd
